import Mathlib

/-!
# Phase terms in the zero-reflectance condition of an absorbing coating

Light falls at normal incidence from a resist of real index n₁ through an absorbing coating of index n + iκ onto a substrate of real index n₃, with n > n₁ > n₃ > 0 and κ > 0. Zero reflectance fixes the phase of the round-trip factor in the coating, up to multiples of 2π, as a sum of terms ±arctan(κ/a). In the theorems, x is the extinction coefficient κ, and a is any one of the four positive index combinations n − n₁, n − n₃, n + n₁ and n + n₃. The variable s is the ratio κ/a. The derivatives belong to the step that counts the values of κ allowed by the condition.
-/

open Real

namespace PhaseTermsInTheZeroReflectance

/-- The product of the extinction coefficient x and the phase term arctan(x/a) has the derivative arctan(x/a) + (x/a)/(1 + (x/a)²) with respect to x, at fixed a. -/
theorem deriv_extinction_mul_phase_term (x a : ℝ) (hx : 0 < x) (ha : 0 < a) :
    deriv (fun x ↦ x * arctan (x / a)) x = arctan (x / a) + x / a / (1 + (x / a) ^ 2) := by
  have hder : HasDerivAt (fun x ↦ x * arctan (x / a)) _ x :=
    (hasDerivAt_id' _).fun_mul ((hasDerivAt_id' _).div_const a).arctan
  rw [hder.deriv]
  ring

/-- The function arctan s + s/(1 + s²) of the ratio s of extinction coefficient to index combination has the derivative 2/(1 + s²)² with respect to s. -/
theorem deriv_arctan_add_div_one_add_sq (s : ℝ) (hs : 0 < s) :
    deriv (fun s ↦ arctan s + s / (1 + s ^ 2)) s = 2 / (1 + s ^ 2) ^ 2 := by
  have hder : HasDerivAt (fun s ↦ arctan s + s / (1 + s ^ 2)) _ s :=
    (hasDerivAt_id' _).arctan.fun_add ((hasDerivAt_id' _).fun_div (((hasDerivAt_id' _).fun_pow 2).const_add 1) (by positivity))
  rw [hder.deriv]
  field_simp
  ring

end PhaseTermsInTheZeroReflectance
